import Mathlib

/-!
# Electromigration stress delay from finite vacancy relaxation time

Electromigration pushes vacancies with force F toward the blocked cathode of a long confined line. Vacancies (concentration C, diffusivity Ds, site volume Om) are created at rate (Cz·exp(Om·σ/kT)−C)/ta, with stress-free equilibrium concentration Cz, relaxation time ta and thermal energy kT. The tensile stress σ, initially zero, changes at −Bm·Om times this rate; Bm is the effective modulus.

Define uu=(C−Cz)/Cz, ss=Om·σ/kT, gg=F/kT, qq=Cz·Om·Bm·Om/kT and the local-equilibrium stress diffusivity kaps=Ds·qq/(1+qq). The parameter ee scales uu and ss for linearisation. To first order in F, ut and st are the Laplace transforms in time of uu and ss, with variable p and spatial decay constant Ks.

In the transforms, x is the distance from the cathode. In the delay ratio, x is the length σ*·Om/F for a threshold stress σ*.
-/

open Real

namespace ElectromigrationStressDelayFromFiniteVacancy

/-- With uu and ss both scaled by ee, the rate of change of the reduced stress caused by vacancy creation has first-order coefficient qq·(uu − ss)/ta at ee = 0, where qq = Cz·Om·Bm·Om/kT. -/
theorem linearised_stress_rate (ta uu ss Cz Om Bm kT : ℝ) (hta : 0 < ta) (huu : 0 < uu) (hss : 0 < ss) (hCz : 0 < Cz)
    (hOm : 0 < Om) (hBm : 0 < Bm) (hkT : 0 < kT) :
    deriv (fun ee ↦ (-(Om / kT)) * Bm * Om * (Cz * exp (ee * ss) - Cz * (1 + ee * uu)) / ta) 0 = Cz * Om * Bm * Om / kT * (uu - ss) / ta := by
  have hder : HasDerivAt (fun ee ↦ (-(Om / kT)) * Bm * Om * (Cz * exp (ee * ss) - Cz * (1 + ee * uu)) / ta) _ 0 :=
    (((((hasDerivAt_id' _).mul_const ss).exp.const_mul Cz).fun_sub ((((hasDerivAt_id' _).mul_const uu).const_add 1).const_mul Cz)).const_mul ((-(Om / kT)) * Bm * Om)).div_const ta
  rw [hder.deriv]
  simp
  ring

/-- The transforms ut = gg·exp(−Ks·x)/(p·Ks) and st = ut/(1 + p·ta/qq) satisfy the Laplace-transformed linear stress equation p·st = qq·(ut − st)/ta. -/
theorem transforms_satisfy_stress_equation (x p Ds qq ta gg kaps Ks ut st : ℝ) (hx : 0 < x) (hp : 0 < p) (hDs : 0 < Ds)
    (hqq : 0 < qq) (hta : 0 < ta) (hgg : 0 < gg) (ekaps : kaps = Ds * qq / (1 + qq))
    (eKs : Ks = √(p / kaps * (1 + p * ta / (1 + qq)) / (1 + p * ta / qq)))
    (eut : ut = gg * exp ((-Ks) * x) / (p * Ks)) (est : st = ut / (1 + p * ta / qq)) :
    p * st = qq * (ut - st) / ta := by
  subst est eut eKs ekaps
  field_simp
  ring

/-- For the factor 1/√((1 + p·ta/qq)(1 + p·ta/(1 + qq))) by which finite relaxation multiplies the transformed cathode stress, minus the derivative with respect to p at p = 0 equals ta·(1 + 2·qq)/(2·qq·(1 + qq)), the mean delay. -/
theorem mean_delay_from_transform_factor (qq ta : ℝ) (hqq : 0 < qq) (hta : 0 < ta)
    (hne : √((1 + 0 * ta / qq) * (1 + 0 * ta / (1 + qq))) ≠ 0) :
    -deriv (fun p ↦ 1 / √((1 + p * ta / qq) * (1 + p * ta / (1 + qq)))) 0 = ta * (1 + 2 * qq) / (2 * qq * (1 + qq)) := by
  have hder : HasDerivAt (fun p ↦ 1 / √((1 + p * ta / qq) * (1 + p * ta / (1 + qq)))) _ 0 :=
    (hasDerivAt_const _ 1).fun_div ((((((hasDerivAt_id' _).mul_const ta).div_const qq).const_add 1).fun_mul ((((hasDerivAt_id' _).mul_const ta).div_const (1 + qq)).const_add 1)).sqrt (by positivity)) (by positivity)
  rw [hder.deriv]
  grind

/-- The mean delay divided by the local-equilibrium threshold time π·x²/(4·kaps) equals (2/π)·(1 + 2·qq)/(1 + qq)² times Ds·ta/x². Here x is the threshold length σ*·Om/F, and Ds·ta is the squared relaxation length. -/
theorem ratio_of_mean_delay_to_threshold_time (x Ds qq ta kaps : ℝ) (hx : 0 < x) (hDs : 0 < Ds) (hqq : 0 < qq) (hta : 0 < ta)
    (ekaps : kaps = Ds * qq / (1 + qq)) :
    ta * (1 + 2 * qq) / (2 * qq * (1 + qq)) / (π * x ^ 2 / (4 * kaps)) = 2 / π * (1 + 2 * qq) / (1 + qq) ^ 2 * Ds * ta / x ^ 2 := by
  subst ekaps
  field_simp
  ring

end ElectromigrationStressDelayFromFiniteVacancy
